import Mathlib

/-!
# Flux of fluorine atoms on the floor of a via with inert walls

Fluorine atoms enter a via, a hole whose flat silicon floor has the area of its mouth, with uniform flux and a cosine distribution of directions. The flow is steady and free molecular. The inert wall re-emits every atom where it lands. The floor consumes a striking atom with probability sv and re-emits the rest uniformly over its area. Both surfaces emit by the cosine law.

Wv is the transmission probability, the probability that an entering atom reaches the floor before leaving through the mouth. The floor flux ratio hs is the mean flux striking the floor divided by the flux entering the mouth. The theorems take as given that it equals Wv / (Wv + sv − Wv·sv). The uptake sv·hs is the fraction of entering atoms that the floor consumes. The variables Wv and sv are assumed positive and the denominators nonzero; log is the natural logarithm.
-/

open Real

namespace FluxOfFluorineAtomsOnThe

/-- At reaction probability 0, the expression for the floor flux ratio equals 1. -/
theorem floor_flux_ratio_eq_one_at_zero_reaction_probability (Wv : ℝ) (hWv : 0 < Wv) (hne : Wv + 0 - Wv * 0 ≠ 0) :
    Wv / (Wv + 0 - Wv * 0) = 1 := by
  field_simp
  ring

/-- At reaction probability 1, the expression for the floor flux ratio equals the transmission probability Wv. -/
theorem floor_flux_ratio_eq_transmission_at_unit_reaction_probability (Wv : ℝ) (hWv : 0 < Wv) (hne : Wv + 1 - Wv * 1 ≠ 0) :
    Wv / (Wv + 1 - Wv * 1) = Wv := by
  ring

/-- The reciprocal of the floor flux ratio is 1 plus the reaction probability times (1 − Wv)/Wv. -/
theorem reciprocal_floor_flux_ratio (sv Wv hs : ℝ) (hsv : 0 < sv) (hWv : 0 < Wv) (hne : Wv + sv - Wv * sv ≠ 0)
    (hne1 : hs ≠ 0) (ehs : hs = Wv / (Wv + sv - Wv * sv)) :
    1 / hs = 1 + sv * (1 - Wv) / Wv := by
  subst ehs
  field_simp
  ring

/-- At fixed reaction probability, the derivative of the floor flux ratio with respect to the transmission probability is sv / (sv + (1 − sv)·Wv)². -/
theorem deriv_floor_flux_ratio_wrt_transmission (sv Wv : ℝ) (hsv : 0 < sv) (hWv : 0 < Wv) (hne : Wv + sv - Wv * sv ≠ 0)
    (hne1 : (sv + (1 - sv) * Wv) ^ 2 ≠ 0) :
    deriv (fun Wv ↦ Wv / (Wv + sv - Wv * sv)) Wv = sv / (sv + (1 - sv) * Wv) ^ 2 := by
  have hder : HasDerivAt (fun Wv ↦ Wv / (Wv + sv - Wv * sv)) _ Wv :=
    (hasDerivAt_id' _).fun_div (((hasDerivAt_id' _).add_const sv).fun_sub ((hasDerivAt_id' _).mul_const sv)) hne
  rw [hder.deriv]
  ring

/-- The reaction probability is recovered from the floor flux ratio and the transmission probability as Wv·(1 − hs) / (hs·(1 − Wv)), provided this denominator is nonzero. -/
theorem reaction_probability_from_floor_flux_ratio (sv Wv hs : ℝ) (hsv : 0 < sv) (hWv : 0 < Wv) (hne : Wv + sv - Wv * sv ≠ 0)
    (hne1 : hs * (1 - Wv) ≠ 0) (ehs : hs = Wv / (Wv + sv - Wv * sv)) :
    Wv * (1 - hs) / (hs * (1 - Wv)) = sv := by
  subst ehs
  grind

/-- At fixed transmission probability, the derivative of the floor flux ratio with respect to the reaction probability is −Wv·(1 − Wv) / (sv + (1 − sv)·Wv)². -/
theorem deriv_floor_flux_ratio_wrt_reaction_probability (sv Wv : ℝ) (hsv : 0 < sv) (hWv : 0 < Wv) (hne : Wv + sv - Wv * sv ≠ 0)
    (hne1 : (sv + (1 - sv) * Wv) ^ 2 ≠ 0) :
    deriv (fun sv ↦ Wv / (Wv + sv - Wv * sv)) sv = (-Wv) * (1 - Wv) / (sv + (1 - sv) * Wv) ^ 2 := by
  have hder : HasDerivAt (fun sv ↦ Wv / (Wv + sv - Wv * sv)) _ sv :=
    (hasDerivAt_const _ Wv).fun_div (((hasDerivAt_id' _).const_add Wv).fun_sub ((hasDerivAt_id' _).const_mul Wv)) hne
  rw [hder.deriv]
  ring

/-- The reciprocal of the uptake is the reciprocal of the reaction probability plus (1 − Wv)/Wv. -/
theorem reciprocal_uptake (sv Wv hs : ℝ) (hsv : 0 < sv) (hWv : 0 < Wv) (hne : Wv + sv - Wv * sv ≠ 0)
    (hne1 : sv * hs ≠ 0) (ehs : hs = Wv / (Wv + sv - Wv * sv)) :
    1 / (sv * hs) = 1 / sv + (1 - Wv) / Wv := by
  subst ehs
  field_simp
  ring

/-- At fixed transmission probability, the reaction probability sv times the derivative of the logarithm of the uptake with respect to sv equals the floor flux ratio. -/
theorem logarithmic_sensitivity_of_uptake_eq_floor_flux_ratio (sv Wv hs : ℝ) (hsv : 0 < sv) (hWv : 0 < Wv) (hne : Wv + sv - Wv * sv ≠ 0)
    (ehs : hs = Wv / (Wv + sv - Wv * sv)) :
    sv * deriv (fun sv ↦ log (sv * (Wv / (Wv + sv - Wv * sv)))) sv = hs := by
  subst ehs
  have hder : HasDerivAt (fun sv ↦ log (sv * (Wv / (Wv + sv - Wv * sv)))) _ sv :=
    ((hasDerivAt_id' _).fun_mul ((hasDerivAt_const _ Wv).fun_div (((hasDerivAt_id' _).const_add Wv).fun_sub ((hasDerivAt_id' _).const_mul Wv)) hne)).log (by positivity)
  rw [hder.deriv]
  field_simp
  ring

end FluxOfFluorineAtomsOnThe
